import Mathlib

/-!
# Friction and feedback for the second moment in a Gaussian moment thermostat

A system with Nf degrees of freedom has momenta pᵢ and masses mᵢ; sv = Σᵢ pᵢ²/mᵢ is twice its kinetic energy. th is kT, Boltzmann's constant times the target temperature. A thermostat variable ξ with mass Q adds the friction force −ξ·g(sv)·pᵢ and is driven by a feedback, Q dξ/dt = G(sv). This friction contributes −ξ·(Nf·g + 2·sv·g′) to the phase-space compressibility, where the prime means d/d(sv). The canonical density, extended by a Gaussian in ξ, is stationary when G = (sv − Nf·th)·g − 2·th·sv·g′.

The theorems evaluate these two expressions for g2 = th + sv/(Nf + 2), the friction function that controls the mean of sv². In them, deriv is the derivative of g2 with respect to sv, and th, sv and Nf are positive real numbers.
-/

open Real

namespace FrictionAndFeedbackForTheSecond

/-- For the friction function g2 = th + sv/(Nf + 2), the factor Nf·g2 + 2·sv·g2′ in the compressibility equals Nf·th + sv. -/
theorem second_friction_compressibility_factor (th sv Nf g2 : ℝ) (hth : 0 < th) (hsv : 0 < sv) (hNf : 0 < Nf)
    (eg2 : g2 = th + sv / (Nf + 2)) :
    Nf * g2 + 2 * sv * deriv (fun sv ↦ th + sv / (Nf + 2)) sv = Nf * th + sv := by
  subst eg2
  have hder : HasDerivAt (fun sv ↦ th + sv / (Nf + 2)) _ sv :=
    ((hasDerivAt_id' _).div_const (Nf + 2)).const_add th
  rw [hder.deriv]
  field_simp
  ring

/-- For the friction function g2 = th + sv/(Nf + 2), the feedback expression (sv − Nf·th)·g2 − 2·th·sv·g2′ equals sv²/(Nf + 2) − Nf·th². -/
theorem second_friction_gives_second_moment_feedback (th sv Nf g2 : ℝ) (hth : 0 < th) (hsv : 0 < sv) (hNf : 0 < Nf)
    (eg2 : g2 = th + sv / (Nf + 2)) :
    (sv - Nf * th) * g2 - 2 * th * sv * deriv (fun sv ↦ th + sv / (Nf + 2)) sv = sv ^ 2 / (Nf + 2) - Nf * th ^ 2 := by
  subst eg2
  have hder : HasDerivAt (fun sv ↦ th + sv / (Nf + 2)) _ sv :=
    ((hasDerivAt_id' _).div_const (Nf + 2)).const_add th
  rw [hder.deriv]
  field_simp
  ring

end FrictionAndFeedbackForTheSecond
